import Mathlib

/-!
# Etch end-point contrast from several emission channels with common-mode noise

An etch end point is detected from a weighted sum of Ms emission channels, each read as a fractional change from its baseline. Each channel's noise has standard deviation ss; every pair has correlation coefficient cs. At the end point the means shift by d1, …, d4 (for four channels). The shifts have sum S1, sum of squares S2 and common fraction qs = S1²/(Ms·S2). The covariance eigenvalues are lps (common mode) and lms (differential modes). Ks is the best squared signal-to-noise ratio; the gain Gs is Ks divided by its uncorrelated value S2/ss².

If only channel 1 changes, the gain is G1s. The readout is then channel 1 minus b times the sum of the other (reference) channels, with shared plus private variance ss²·cs·(1−(Ms−1)b)² + ss²(1−cs)(1+(Ms−1)b²); bopt is the best b.
-/

open Real

namespace EtchEndPointContrastFromSeveral

/-- For four channels, the expression for the best squared signal-to-noise ratio splits into a differential contribution (S2 − S1²/4)/lms and a common contribution (S1²/4)/lps. -/
theorem four_channel_snr_sq_eq_differential_add_common (cs ss d1 d2 d3 d4 S1 S2 Ks lms lps : ℝ) (hcs : 0 < cs) (hss : 0 < ss)
    (hne : ss ^ 2 * (1 - cs) ≠ 0) (hne1 : lms ≠ 0) (eS1 : S1 = d1 + d2 + d3 + d4)
    (eS2 : S2 = d1 ^ 2 + d2 ^ 2 + d3 ^ 2 + d4 ^ 2)
    (eKs : Ks = (S2 - cs * S1 ^ 2 / (1 + 3 * cs)) / (ss ^ 2 * (1 - cs)))
    (elms : lms = ss ^ 2 * (1 - cs)) (elps : lps = ss ^ 2 * (1 + 3 * cs)) :
    Ks = (S2 - S1 ^ 2 / 4) / lms + S1 ^ 2 / 4 / lps := by
  subst elps elms eKs eS2 eS1
  grind

/-- The gain (1 − qs)/(1 − cs) + qs/(1 + (Ms − 1)cs) equals (1 − Ms·qs·κ)/(1 − cs), where κ stands for cs/(1 + (Ms − 1)cs). -/
theorem gain_closed_form (cs qs Ms Gs : ℝ) (hcs : 0 < cs) (hqs : 0 < qs) (hMs : 0 < Ms) (hne : 1 - cs ≠ 0)
    (hne1 : 1 + (Ms - 1) * cs ≠ 0)
    (eGs : Gs = (1 - qs) / (1 - cs) + qs / (1 + (Ms - 1) * cs)) :
    Gs = (1 - Ms * qs * cs / (1 + (Ms - 1) * cs)) / (1 - cs) := by
  subst eGs
  grind

/-- The gain minus 1 equals cs·[(Ms − 1)cs − (Ms·qs − 1)] divided by (1 − cs)(1 + (Ms − 1)cs). -/
theorem gain_sub_one_factored (cs qs Ms Gs : ℝ) (hcs : 0 < cs) (hqs : 0 < qs) (hMs : 0 < Ms) (hne : 1 - cs ≠ 0)
    (hne1 : 1 + (Ms - 1) * cs ≠ 0) (hne2 : (1 - cs) * (1 + (Ms - 1) * cs) ≠ 0)
    (eGs : Gs = (1 - qs) / (1 - cs) + qs / (1 + (Ms - 1) * cs)) :
    Gs - 1 = cs * ((Ms - 1) * cs - (Ms * qs - 1)) / ((1 - cs) * (1 + (Ms - 1) * cs)) := by
  subst eGs
  grind

/-- At the common fraction 1/Ms, that of a single changing channel, the gain equals G1s = (1 + (Ms − 2)cs)/[(1 − cs)(1 + (Ms − 1)cs)]. -/
theorem gain_for_one_changing_channel (cs Ms G1s : ℝ) (hcs : 0 < cs) (hMs : 0 < Ms) (hne : (1 - cs) * (1 + (Ms - 1) * cs) ≠ 0)
    (hne1 : 1 - cs ≠ 0) (hne2 : 1 + (Ms - 1) * cs ≠ 0)
    (eG1s : G1s = (1 + (Ms - 2) * cs) / ((1 - cs) * (1 + (Ms - 1) * cs))) :
    (1 - 1 / Ms) / (1 - cs) + 1 / Ms / (1 + (Ms - 1) * cs) = G1s := by
  subst eG1s
  field_simp
  ring

/-- When each reference channel is subtracted with the coefficient bopt = cs/(1 + (Ms − 2)cs), the readout has the variance ss²·[1 − (Ms − 1)cs²/(1 + (Ms − 2)cs)]. -/
theorem readout_variance_at_bopt (cs ss Ms bopt : ℝ) (hcs : 0 < cs) (hss : 0 < ss) (hMs : 0 < Ms)
    (hne : 1 + (Ms - 2) * cs ≠ 0) (ebopt : bopt = cs / (1 + (Ms - 2) * cs)) :
    ss ^ 2 * cs * (1 - (Ms - 1) * bopt) ^ 2 + ss ^ 2 * (1 - cs) * (1 + (Ms - 1) * bopt ^ 2) = ss ^ 2 * (1 - (Ms - 1) * cs ^ 2 / (1 + (Ms - 2) * cs)) := by
  subst ebopt
  grind

/-- At b = bopt, the variance of the readout equals the single-channel variance ss² divided by the gain G1s. -/
theorem readout_variance_at_bopt_eq_channel_variance_div_gain (cs ss Ms G1s bopt : ℝ) (hcs : 0 < cs) (hss : 0 < ss) (hMs : 0 < Ms)
    (hne : (1 - cs) * (1 + (Ms - 1) * cs) ≠ 0) (hne1 : 1 + (Ms - 2) * cs ≠ 0)
    (hne2 : G1s ≠ 0) (eG1s : G1s = (1 + (Ms - 2) * cs) / ((1 - cs) * (1 + (Ms - 1) * cs)))
    (ebopt : bopt = cs / (1 + (Ms - 2) * cs)) :
    ss ^ 2 * cs * (1 - (Ms - 1) * bopt) ^ 2 + ss ^ 2 * (1 - cs) * (1 + (Ms - 1) * bopt ^ 2) = ss ^ 2 / G1s := by
  subst ebopt eG1s
  grind

/-- At b = bopt, the factor 1 − (Ms − 1)b with which the shared noise enters the readout equals (1 − cs)/(1 + (Ms − 2)cs). -/
theorem shared_noise_factor_at_bopt (cs Ms bopt : ℝ) (hcs : 0 < cs) (hMs : 0 < Ms) (hne : 1 + (Ms - 2) * cs ≠ 0)
    (ebopt : bopt = cs / (1 + (Ms - 2) * cs)) :
    1 - (Ms - 1) * bopt = (1 - cs) / (1 + (Ms - 2) * cs) := by
  subst ebopt
  grind

/-- Subtracting the mean of the reference channels, b = 1/(Ms − 1), gives a readout with the variance ss²(1 − cs)·Ms/(Ms − 1). -/
theorem readout_variance_at_full_cancellation (cs ss Ms : ℝ) (hcs : 0 < cs) (hss : 0 < ss) (hMs : 0 < Ms) (hne : Ms - 1 ≠ 0) :
    ss ^ 2 * cs * (1 - (Ms - 1) * (1 / (Ms - 1))) ^ 2 + ss ^ 2 * (1 - cs) * (1 + (Ms - 1) * (1 / (Ms - 1)) ^ 2) = ss ^ 2 * (1 - cs) * Ms / (Ms - 1) := by
  field_simp
  ring

end EtchEndPointContrastFromSeveral
